import Mathlib

/-!
# Carrier lifetime in p-type silicon with a single recombination level

Excess electrons and holes of equal density d recombine in non-degenerate p-type silicon through a single level, at the Shockley–Read–Hall rate. The equilibrium electron and hole densities are n and p; m1 and g1 are the values they would have with the Fermi level at the recombination level. The capture lifetimes of electrons and holes are tn and tp, each 1/(level density × capture cross section × thermal velocity), and tauS is the low-injection lifetime.

In the theorem on the empty fraction, w and u are the heights of the level and of the Fermi level above the valence band edge, each divided by kT, and the level's degeneracy factor is one. In the temperature derivatives, t is kT and w is the level's height above the valence band edge as an energy. There w and the doping are constant, the thermal velocity varies as T^(1/2) and the valence band density of states as T^(3/2).
-/

open Real

namespace CarrierLifetimeInPTypeSilicon

/-- The reciprocal of the derivative of the Shockley–Read–Hall rate with respect to the excess carrier density, taken at zero excess, equals the low-injection lifetime tauS. -/
theorem low_injection_lifetime_from_recombination_rate (n p m1 g1 tn tp tauS : ℝ) (hn : 0 < n) (hp : 0 < p) (hm1 : 0 < m1) (hg1 : 0 < g1)
    (htn : 0 < tn) (htp : 0 < tp)
    (hne : deriv (fun d ↦ ((n + d) * (p + d) - n * p) / (tp * (n + m1 + d) + tn * (p + g1 + d))) 0 ≠ 0)
    (hne1 : tp * (n + m1 + 0) + tn * (p + g1 + 0) ≠ 0)
    (etauS : tauS = (tp * (n + m1) + tn * (p + g1)) / (n + p)) :
    1 / deriv (fun d ↦ ((n + d) * (p + d) - n * p) / (tp * (n + m1 + d) + tn * (p + g1 + d))) 0 = tauS := by
  subst etauS
  have hder : HasDerivAt (fun d ↦ ((n + d) * (p + d) - n * p) / (tp * (n + m1 + d) + tn * (p + g1 + d))) _ 0 :=
    ((((hasDerivAt_id' _).const_add n).fun_mul ((hasDerivAt_id' _).const_add p)).sub_const (n * p)).fun_div ((((hasDerivAt_id' _).const_add (n + m1)).const_mul tp).fun_add (((hasDerivAt_id' _).const_add (p + g1)).const_mul tn)) (by positivity)
  rw [hder.deriv]
  field_simp
  ring

/-- With n and m1 set to zero, the low-injection lifetime is the electron capture lifetime times one plus the ratio of g1 to the equilibrium hole density. -/
theorem lifetime_as_capture_plus_emission_term (p g1 tn tp : ℝ) (hp : 0 < p) (hg1 : 0 < g1) (htn : 0 < tn) (htp : 0 < tp)
    (hne : 0 + p ≠ 0) :
    (tp * (0 + 0) + tn * (p + g1)) / (0 + p) = tn * (1 + g1 / p) := by
  field_simp
  ring

/-- One minus the Fermi occupation of the level equals p/(p + g1), with both hole densities written as Boltzmann factors and their common density of states cancelled. -/
theorem empty_fraction_of_level_from_fermi_occupation (w u : ℝ) (hw : 0 < w) (hu : 0 < u) :
    1 - 1 / (exp (w - u) + 1) = exp (-u) / (exp (-u) + exp (-w)) := by
  simp only [Real.exp_add, Real.exp_sub, Real.exp_neg]
  field_simp
  ring

/-- For a constant electron capture cross section, the derivative of the logarithm of the emission-limited lifetime with respect to the logarithm of temperature is one plus the level's height above the valence band edge divided by kT. -/
theorem log_log_temperature_slope_of_emission_limited_lifetime (t w : ℝ) (ht : 0 < t) (hw : 0 < w) :
    t * deriv (fun t ↦ log (t * exp ((-w) / t))) t = 1 + w / t := by
  have hder : HasDerivAt (fun t ↦ log (t * exp ((-w) / t))) _ t :=
    ((hasDerivAt_id' _).fun_mul ((hasDerivAt_const _ (-w)).fun_div (hasDerivAt_id' _) (by positivity)).exp).log (by positivity)
  rw [hder.deriv]
  field_simp
  ring

/-- If the electron capture cross section varies as T⁻², the local slope of ln(lifetime/T) against 1/T, for the emission-limited lifetime, gives an apparent depth equal to the true depth plus 2kT. -/
theorem apparent_depth_for_inverse_square_cross_section (t w : ℝ) (ht : 0 < t) (hw : 0 < w) :
    t ^ 2 * deriv (fun t ↦ log (t ^ 2 * exp ((-w) / t))) t = w + 2 * t := by
  have hder : HasDerivAt (fun t ↦ log (t ^ 2 * exp ((-w) / t))) _ t :=
    (((hasDerivAt_id' _).fun_pow 2).fun_mul ((hasDerivAt_const _ (-w)).fun_div (hasDerivAt_id' _) (by positivity)).exp).log (by positivity)
  rw [hder.deriv]
  field_simp
  ring

end CarrierLifetimeInPTypeSilicon
